import Mathlib

/-!
# Mass factors of an electron bound by a spring to a fictitious mass

An electron drifting in a polar crystal is modelled as tied by a spring to a fictitious mass. Its fluctuation about the drift along one axis is R + Ms/(ms + Ms) · ρ, where R is the centre-of-mass part and ρ the relative coordinate. Here ms is the band mass of the electron, Ms the fictitious mass and ks the spring constant, all positive. The symbol vs2 = ks · (1/ms + 1/Ms) is the squared angular frequency of the relative oscillation, and ws2 = ks/Ms is the spring constant divided by the fictitious mass. The theorems rewrite the mass factors of the two parts of the motion in terms of ms, vs2 and ws2.
-/

open Real

namespace MassFactorsOfAnElectronBound

/-- The reciprocal of the total mass of electron and fictitious mass equals ws2 divided by the product of the band mass and vs2. -/
theorem inv_total_mass_eq_freq_sq_ratio_div_band_mass (ms Ms ks vs2 ws2 : ℝ) (hms : 0 < ms) (hMs : 0 < Ms) (hks : 0 < ks)
    (evs2 : vs2 = ks * (1 / ms + 1 / Ms)) (ews2 : ws2 = ks / Ms) :
    1 / (ms + Ms) = ws2 / (ms * vs2) := by
  subst ews2 evs2
  field_simp
  ring

/-- The squared weight Ms/(ms + Ms) of the relative coordinate in the electron's fluctuation, divided by the reduced mass, equals the difference vs2 − ws2 divided by the product of the band mass and vs2. -/
theorem relative_weight_sq_div_reduced_mass_eq (ms Ms ks vs2 ws2 : ℝ) (hms : 0 < ms) (hMs : 0 < Ms) (hks : 0 < ks)
    (evs2 : vs2 = ks * (1 / ms + 1 / Ms)) (ews2 : ws2 = ks / Ms) :
    (Ms / (ms + Ms)) ^ 2 * (ms + Ms) / (ms * Ms) = (vs2 - ws2) / (ms * vs2) := by
  subst ews2 evs2
  field_simp
  ring

end MassFactorsOfAnElectronBound
